import Mathlib

/-!
# Boundary polarization by a point charge in a dielectric sphere

A point charge sits inside a sphere of uniform, isotropic relative permittivity a1, surrounded by an unbounded medium of uniform, isotropic relative permittivity a2. Both media respond linearly, as in electrostatics, and the sharp interface carries no free charge. The potential is expanded in Legendre polynomials about the centre of the sphere, and n > 0 is the degree of a term. At the surface, each term inside the sphere has two parts: the potential the charge would have in an unbounded medium of permittivity a1, and the potential induced by the boundary. The symbol g is the amplitude of the induced part divided by that of the first part, for degree n.
-/

open Real

namespace BoundaryPolarizationByAPointCharge

/-- The ratio g = (n + 1)(a1 − a2)/(n·a1 + (n + 1)·a2) satisfies the continuity condition for the normal displacement at the surface, for the term of degree n. The outside potential enters with the amplitude 1 + g, relative to the charge's unbounded-medium part. -/
theorem induced_amplitude_ratio_satisfies_displacement_continuity (n a1 a2 g : ℝ) (hn : 0 < n) (ha1 : 0 < a1) (ha2 : 0 < a2)
    (eg : g = (n + 1) * (a1 - a2) / (n * a1 + (n + 1) * a2)) :
    a1 * (n * g - (n + 1)) = (-a2) * (n + 1) * (1 + g) := by
  subst eg
  field_simp
  ring

/-- The ratio g = (n + 1)(a1 − a2)/(n·a1 + (n + 1)·a2) equals κ·[1 + (1 − s)/(n + s)], where κ = (a1 − a2)/(a1 + a2) and s = a2/(a1 + a2). -/
theorem induced_amplitude_ratio_split_into_constant_and_degree_dependent_part (n a1 a2 g : ℝ) (hn : 0 < n) (ha1 : 0 < a1) (ha2 : 0 < a2)
    (eg : g = (n + 1) * (a1 - a2) / (n * a1 + (n + 1) * a2)) :
    g = (a1 - a2) / (a1 + a2) * (1 + (1 - a2 / (a1 + a2)) / (n + a2 / (a1 + a2))) := by
  subst eg
  field_simp
  ring

end BoundaryPolarizationByAPointCharge
